import Mathlib

/-!
# Kill ratio of a residue defect from the yields of clean and one-defect dies

Wafer inspection sorts dies into m0 clean dies and m1 dies with exactly one detected residue defect. At final test, dies pass or fail independently. Each survives background causes of failure with probability b. Independently, a detected residue kills its die with probability k, the kill ratio. The pass probabilities are thus y0 = b for clean dies and y1 = b(1 − k) for one-defect dies, giving the yield formula k = 1 − y1/y0.

The sample yields are y0 + d0 and y1 + d1, where d0 and d1 are sampling errors with binomial variances y0(1 − y0)/m0 and y1(1 − y1)/m1. Inserting the sample yields into the yield formula gives the estimated kill ratio. If the background differs between groups, b0 and b1 are the background survival probabilities of clean and one-defect dies. All variables are taken as positive reals.
-/

open Real

namespace KillRatioOfAResidueDefect

/-- The failure probability 1 − b(1 − k) of one-defect dies minus the kill ratio k equals (1 − b)(1 − k), the probability that a die fails from background while its residue is harmless. -/
theorem failing_fraction_minus_kill_ratio (k b : ℝ) (hk : 0 < k) (hb : 0 < b) :
    1 - b * (1 - k) - k = (1 - b) * (1 - k) := by
  ring

/-- For positive sampling errors d0 and d1, the estimated minus the true kill ratio, y1/y0 − (y1 + d1)/(y0 + d0), equals −(y0·d1 − y1·d0)/(y0(y0 + d0)). -/
theorem kill_ratio_estimate_error_over_common_denominator (y0 y1 d0 d1 : ℝ) (hy0 : 0 < y0) (hy1 : 0 < y1) (hd0 : 0 < d0) (hd1 : 0 < d1) :
    y1 / y0 - (y1 + d1) / (y0 + d0) = (-(y0 * d1 - y1 * d0)) / (y0 * (y0 + d0)) := by
  field_simp
  ring

/-- The binomial variances of the two sample yields, each weighted by the squared derivative of 1 − y1/y0 with respect to the corresponding yield, add up to (y1/y0)²·[(1 − y1)/(m1·y1) + (1 − y0)/(m0·y0)]. -/
theorem linearized_variance_of_kill_ratio_estimate (y0 y1 m0 m1 : ℝ) (hy0 : 0 < y0) (hy1 : 0 < y1) (hm0 : 0 < m0) (hm1 : 0 < m1) :
    (deriv (fun y1 ↦ 1 - y1 / y0) y1) ^ 2 * y1 * (1 - y1) / m1 + (deriv (fun y0 ↦ 1 - y1 / y0) y0) ^ 2 * y0 * (1 - y0) / m0 = (y1 / y0) ^ 2 * ((1 - y1) / (m1 * y1) + (1 - y0) / (m0 * y0)) := by
  have hder1 : HasDerivAt (fun y1 ↦ 1 - y1 / y0) _ y1 :=
    ((hasDerivAt_id' _).div_const y0).const_sub 1
  have hder2 : HasDerivAt (fun y0 ↦ 1 - y1 / y0) _ y0 :=
    ((hasDerivAt_const _ y1).fun_div (hasDerivAt_id' _) (by positivity)).const_sub 1
  rw [hder1.deriv, hder2.deriv]
  field_simp
  ring

/-- With pass probabilities b1(1 − k) for one-defect dies and b0 for clean dies, the value of the yield formula minus the kill ratio k equals (1 − k)(1 − b1/b0). -/
theorem yield_formula_bias_from_unequal_background (k b0 b1 : ℝ) (hk : 0 < k) (hb0 : 0 < b0) (hb1 : 0 < b1) :
    1 - b1 * (1 - k) / b0 - k = (1 - k) * (1 - b1 / b0) := by
  ring

end KillRatioOfAResidueDefect
